import Mathlib

/-!
# Faradaic time to open an anodically biased wire

A positively biased wire dissolves into a dielectric by one anodic reaction. Its leakage Is is the sum of a constant ionic current Ia and a constant electronic current Ib, with no charging current; es = Ia/Is is the current efficiency. The exposed sidewall, of height hs and length ls, recedes uniformly. The metal has mass density rs, molar mass Ms and ion charge number zs; qs is the elementary charge, NAs the Avogadro constant and ts the time under bias. Dissolving the whole exposed segment takes the charge Qs, so the wire opens after Qs/Ia. At time Ts the segment's resistance has risen by the fraction ds of its initial value. In the voltage extrapolation, Is and es are the values at the reference voltage Va, Vb is the stress voltage, and Vc is the voltage scale of the electronic current's assumed exponential factor.
-/

open Real

namespace FaradaicTimeToOpenAnAnodically

/-- If the sidewall has receded by x = es·Ms·Is·ts/(zs·NAs·qs·rs·hs·ls), the ion charge zs·qs times the time derivative of the number of removed atoms, NAs·rs·hs·ls·x/Ms, equals the ionic current es·Is. -/
theorem linear_recession_carries_ionic_current (zs rs hs ls Ms Is ts qs NAs es : ℝ) (hzs : 0 < zs) (hrs : 0 < rs) (hhs : 0 < hs)
    (hls : 0 < ls) (hMs : 0 < Ms) (hIs : 0 < Is) (hts : 0 < ts) (hqs : 0 < qs)
    (hNAs : 0 < NAs) (hes : 0 < es) :
    zs * qs * deriv (fun ts ↦ NAs * rs * hs * ls * (es * Ms * Is * ts / (zs * NAs * qs * rs * hs * ls)) / Ms) ts = es * Is := by
  have hder : HasDerivAt (fun ts ↦ NAs * rs * hs * ls * (es * Ms * Is * ts / (zs * NAs * qs * rs * hs * ls)) / Ms) _ ts :=
    ((((hasDerivAt_id' _).const_mul (es * Ms * Is)).div_const (zs * NAs * qs * rs * hs * ls)).const_mul (NAs * rs * hs * ls)).div_const Ms
  rw [hder.deriv]
  field_simp

/-- At fixed ionic current Ia, the opening time, written as Qs divided by the product of the efficiency Ia/(Ia + Ib) and the total leakage Ia + Ib, has zero derivative with respect to the electronic current Ib. -/
theorem opening_time_independent_of_electronic_current (Qs Ia Ib : ℝ) (hQs : 0 < Qs) (hIa : 0 < Ia) (hIb : 0 < Ib) :
    deriv (fun Ib ↦ Qs / (Ia / (Ia + Ib) * (Ia + Ib))) Ib = 0 := by
  have hder : HasDerivAt (fun Ib ↦ Qs / (Ia / (Ia + Ib) * (Ia + Ib))) _ Ib :=
    (hasDerivAt_const _ Qs).fun_div (((hasDerivAt_const _ Ia).fun_div ((hasDerivAt_id' _).const_add Ia) (by positivity)).fun_mul ((hasDerivAt_id' _).const_add Ia)) (by positivity)
  rw [hder.deriv]
  field_simp
  ring

/-- With the opening time t_open = Ts·(1 + ds)/ds, the ratio of the resistance at time Ts to the initial resistance, 1/(1 − Ts/t_open), equals 1 + ds. -/
theorem inferred_opening_time_reproduces_resistance_rise (Ts ds : ℝ) (hTs : 0 < Ts) (hds : 0 < ds) (hne : 1 - Ts / (Ts * (1 + ds) / ds) ≠ 0) :
    1 / (1 - Ts / (Ts * (1 + ds) / ds)) = 1 + ds := by
  field_simp
  ring

/-- The time Qs/(Ia + Ib), obtained by wrongly counting all leakage as dissolution current, has the relative error −Ib/(Ia + Ib) with respect to the opening time Qs/Ia. -/
theorem relative_error_of_total_leakage_time_is_minus_electronic_share (Qs Ia Ib : ℝ) (hQs : 0 < Qs) (hIa : 0 < Ia) (hIb : 0 < Ib) :
    (Qs / (Ia + Ib) - Qs / Ia) / (Qs / Ia) = (-Ib) / (Ia + Ib) := by
  field_simp
  ring

/-- Assume that at Vb the ionic current is es·Is·Vb/Va and the electronic current is (1 − es)·Is·(Vb/Va)·exp((Vb − Va)/Vc). Wrongly extrapolating the opening time from Vb to Va by the ratio of the total leakages then gives es + (1 − es)·exp((Vb − Va)/Vc) times the opening time at Va. -/
theorem error_factor_of_voltage_extrapolation_by_total_leakage (Is Qs Va Vb Vc es : ℝ) (hIs : 0 < Is) (hQs : 0 < Qs) (hVa : 0 < Va) (hVb : 0 < Vb)
    (hVc : 0 < Vc) (hes : 0 < es) :
    Qs / (es * Is * Vb / Va) * ((es * Is * Vb / Va + (1 - es) * Is * (Vb / Va) * exp ((Vb - Va) / Vc)) / Is) / (Qs / (es * Is)) = es + (1 - es) * exp ((Vb - Va) / Vc) := by
  field_simp

end FaradaicTimeToOpenAnAnodically
